import Mathlib

/-!
# Gallium–arsenic pairing in silicon: mass action with free and with total concentrations

In silicon, gallium acceptors and arsenic donors form immobile neutral pairs, and only free gallium diffuses. The total gallium and arsenic concentrations are ta and tb, and kk is the pairing equilibrium constant; all three are positive. For a pair concentration w, the free concentrations are ta − w and tb − w. In an ideal dilute solution at local equilibrium, the law of mass action reads w = kk·(ta − w)·(tb − w). Ssym stands for ta + tb + 1/kk, and Dis for the discriminant Ssym² − 4·ta·tb of the quadratic w² − Ssym·w + ta·tb.

Cpw = kk·ta·tb is the wrong pair concentration obtained by putting both totals in place of the free concentrations. Cph is the pair concentration when only the free gallium is replaced by its total. With uniform arsenic, the effective gallium diffusivity is the free-gallium diffusivity times the derivative of the free gallium concentration with respect to ta.
-/

open Real

namespace GalliumArsenicPairingInSiliconMass

/-- With the wrong pair concentration kk·ta·tb, the free gallium concentration is ta − kk·ta·tb. Its derivative with respect to ta, at fixed tb and kk, is 1 − kk·tb. -/
theorem wrong_free_gallium_derivative (ta tb kk : ℝ) (hta : 0 < ta) (htb : 0 < tb) (hkk : 0 < kk) :
    deriv (fun ta ↦ ta - kk * ta * tb) ta = 1 - kk * tb := by
  have hder : HasDerivAt (fun ta ↦ ta - kk * ta * tb) _ ta :=
    (hasDerivAt_id' _).fun_sub (((hasDerivAt_id' _).const_mul kk).mul_const tb)
  rw [hder.deriv]
  ring

/-- For the wrong pair concentration Cpw, the ratio of pairs to the product of the free concentrations equals kk/((1 − kk·tb)·(1 − kk·ta)), provided the denominators are nonzero. -/
theorem wrong_pair_concentration_reaction_quotient (ta tb kk Cpw : ℝ) (hta : 0 < ta) (htb : 0 < tb) (hkk : 0 < kk)
    (hne : (ta - Cpw) * (tb - Cpw) ≠ 0) (hne1 : (1 - kk * tb) * (1 - kk * ta) ≠ 0)
    (eCpw : Cpw = kk * ta * tb) :
    Cpw / ((ta - Cpw) * (tb - Cpw)) = kk / ((1 - kk * tb) * (1 - kk * ta)) := by
  subst eCpw
  field_simp

/-- The pair concentration Cph = kk·ta·tb/(1 + kk·ta) satisfies Cph = kk·ta·(tb − Cph), the mass-action equation with total gallium in place of free gallium. -/
theorem pair_concentration_with_total_gallium_in_mass_action (ta tb kk Cph : ℝ) (hta : 0 < ta) (htb : 0 < tb) (hkk : 0 < kk)
    (eCph : Cph = kk * ta * tb / (1 + kk * ta)) :
    Cph = kk * ta * (tb - Cph) := by
  subst eCph
  field_simp
  ring

/-- For a positive pair concentration w, the difference kk·(ta − w)·(tb − w) − w between the two sides of the law of mass action, divided by kk, equals the quadratic w² − Ssym·w + ta·tb. -/
theorem mass_action_residual_eq_pair_quadratic (ta tb kk w Ssym : ℝ) (hta : 0 < ta) (htb : 0 < tb) (hkk : 0 < kk) (hw : 0 < w)
    (eSsym : Ssym = ta + tb + 1 / kk) :
    (kk * (ta - w) * (tb - w) - w) / kk = w ^ 2 - Ssym * w + ta * tb := by
  subst eSsym
  field_simp
  ring

/-- When the pair concentration equals the total gallium concentration ta, the quadratic w² − Ssym·w + ta·tb takes the value −ta/kk. -/
theorem pair_quadratic_at_total_gallium (ta tb kk Ssym : ℝ) (hta : 0 < ta) (htb : 0 < tb) (hkk : 0 < kk)
    (eSsym : Ssym = ta + tb + 1 / kk) :
    ta ^ 2 - Ssym * ta + ta * tb = (-ta) / kk := by
  subst eSsym
  ring

/-- The discriminant of the quadratic for the pair concentration equals (ta − tb + 1/kk)² + 4·tb/kk. -/
theorem pair_quadratic_discriminant_eq (ta tb kk Ssym Dis : ℝ) (hta : 0 < ta) (htb : 0 < tb) (hkk : 0 < kk)
    (eSsym : Ssym = ta + tb + 1 / kk) (eDis : Dis = Ssym ^ 2 - 4 * ta * tb) :
    Dis = (ta - tb + 1 / kk) ^ 2 + 4 * tb / kk := by
  subst eDis eSsym
  ring

end GalliumArsenicPairingInSiliconMass
